import Mathlib

/-!
# Tunnel barrier with Gaussian thickness roughness

A tunnel barrier of local thickness x has conductance per area g(x) = g₀·exp(−2qx), where q > 0 is the decay constant of the wave amplitude and g₀ is a constant. Over the junction area, x is Gaussian with mean d and standard deviation s, with density proportional to exp(−(x − d)²/(2s²)), used on the whole real line. The area elements conduct in parallel, so the junction's conductance per area is the average ⟨g⟩ = g₀·exp(−2q(d − qs²)), that of a uniform barrier of effective thickness d − qs².

In the second theorem the roughness grows with the mean thickness: the variance is s² + b·d, where b > 0 is a constant length and s² now denotes only the constant part of the variance. Then ln(⟨g⟩/g₀) = −2q(d − q(s² + b·d)).
-/

open Real

namespace TunnelBarrierWithGaussianThicknessRoughness

/-- For positive q, s and d, the tunnelling exponent −2qx plus the exponent of the Gaussian thickness distribution equals the tunnelling exponent at the effective thickness d − qs² plus the exponent of a Gaussian in x with the same width s, centred at d − 2qs². -/
theorem gaussian_tunnelling_exponent_complete_square (q s d x : ℝ) (hq : 0 < q) (hs : 0 < s) (hd : 0 < d) :
    (-2) * q * x - (x - d) ^ 2 / (2 * s ^ 2) = (-2) * q * (d - q * s ^ 2) - (x - d + 2 * q * s ^ 2) ^ 2 / (2 * s ^ 2) := by
  field_simp
  ring

/-- For positive q, s, d and b, the expression −2q(d − q(s² + b·d)) for ln(⟨g⟩/g₀) at thickness variance s² + b·d has derivative −2q(1 − qb) with respect to the mean thickness d. -/
theorem log_conductance_slope_with_growing_roughness (q s d b : ℝ) (hq : 0 < q) (hs : 0 < s) (hd : 0 < d) (hb : 0 < b) :
    deriv (fun d ↦ (-2) * q * (d - q * (s ^ 2 + b * d))) d = (-2) * q * (1 - q * b) := by
  have hder : HasDerivAt (fun d ↦ (-2) * q * (d - q * (s ^ 2 + b * d))) _ d :=
    ((hasDerivAt_id' _).fun_sub ((((hasDerivAt_id' _).const_mul b).const_add (s ^ 2)).const_mul q)).const_mul ((-2) * q)
  rw [hder.deriv]
  ring

end TunnelBarrierWithGaussianThicknessRoughness
